import Mathlib

/-!
# Quasiparticle tunnelling between two superconductors: density of states, occupations and the sum-gap substitution

Two BCS superconductors at the same temperature T are joined by a tunnel barrier and held at a constant voltage V > 0. Tunnelling is taken to lowest order, with a constant matrix element and constant normal densities of states. G1 and G2 are the gaps of electrodes 1 and 2. xi is the normal-state energy of an electron in electrode 1, measured from the chemical potential, and √(xi² + G1²) is its excitation energy. p and q are positive excitation energies in electrodes 1 and 2, each divided by k_BT, and 1/(exp p + 1) is the Fermi function at p. For voltages above the sum gap, w = eV − G1 − G2 is the excess energy, xc and yc = eV − xc are the excitation energies in electrodes 1 and 2, and th is the angle that parametrises them.
-/

open Real

namespace QuasiparticleTunnellingBetweenTwoSuperconductorsDensity

/-- The reciprocal of the derivative of the excitation energy √(xi² + G1²) with respect to the normal-state energy xi equals the excitation energy divided by xi. -/
theorem inverse_derivative_of_excitation_energy (G1 xi : ℝ) (hG1 : 0 < G1) (hxi : 0 < xi)
    (hne : deriv (fun xi ↦ √(xi ^ 2 + G1 ^ 2)) xi ≠ 0) :
    1 / deriv (fun xi ↦ √(xi ^ 2 + G1 ^ 2)) xi = √(xi ^ 2 + G1 ^ 2) / xi := by
  have hder : HasDerivAt (fun xi ↦ √(xi ^ 2 + G1 ^ 2)) _ xi :=
    (((hasDerivAt_id' _).fun_pow 2).add_const (G1 ^ 2)).sqrt (by positivity)
  rw [hder.deriv]
  field_simp
  ring

/-- The Fermi function at −p minus that at −q equals the Fermi function at q minus that at p. -/
theorem fermi_difference_at_negated_energies (p q : ℝ) (hp : 0 < p) (hq : 0 < q) :
    1 / (exp (-p) + 1) - 1 / (exp (-q) + 1) = 1 / (exp q + 1) - 1 / (exp p + 1) := by
  simp only [Real.exp_add, Real.exp_sub, Real.exp_neg]
  field_simp
  ring

/-- With xc = G1 + w sin² th and yc = G2 + w cos² th, the squared product of the two BCS densities of states (in units of the normal ones) and the derivative of xc with respect to th equals 4 xc² yc² / ((xc + G1)(yc + G2)). The factors xc − G1 and yc − G2 in the denominator have cancelled. -/
theorem sum_gap_substitution_cancels_edge_factors (G1 G2 w th xc yc : ℝ) (hG1 : 0 < G1) (hG2 : 0 < G2) (hw : 0 < w) (hth : 0 < th)
    (hne : (xc ^ 2 - G1 ^ 2) * (yc ^ 2 - G2 ^ 2) ≠ 0) (hne1 : (xc + G1) * (yc + G2) ≠ 0)
    (exc : xc = G1 + w * (sin th) ^ 2) (eyc : yc = G2 + w * (cos th) ^ 2) :
    xc ^ 2 * yc ^ 2 * (deriv (fun th ↦ G1 + w * (sin th) ^ 2) th) ^ 2 / ((xc ^ 2 - G1 ^ 2) * (yc ^ 2 - G2 ^ 2)) = 4 * xc ^ 2 * yc ^ 2 / ((xc + G1) * (yc + G2)) := by
  subst eyc exc
  have hder : HasDerivAt (fun th ↦ G1 + w * (sin th) ^ 2) _ th :=
    (((hasDerivAt_id' _).sin.fun_pow 2).const_mul w).const_add G1
  rw [hder.deriv]
  grind

end QuasiparticleTunnellingBetweenTwoSuperconductorsDensity
